import Mathlib

/-!
# An upper bound on the mean size of random dopant clusters

Dopants occupy the equivalent sites of an infinite lattice independently, each site with probability p, the dopant concentration divided by the site density. Each site is linked to the zz other sites within the interaction range. A cluster consists of dopants joined by links between occupied sites. At most zz·(zz − 1)ⁿ⁻¹ chains of n steps through distinct sites start at a given dopant, and each is fully occupied with probability pⁿ. For (zz − 1)·p < 1, summing the geometric series bounds the mean size of that dopant's cluster from above by 1 + zz·p/(1 − (zz − 1)·p). Counting only the dopant and its directly linked dopants gives the lower bound 1 + zz·p. The theorems are algebra and calculus steps concerning the upper bound's expression, with zz and p treated as real numbers.
-/

open Real

namespace AnUpperBoundOnTheMean

/-- For positive zz and p with 1 − (zz − 1)·p ≠ 0, the expression 1 + zz·p/(1 − (zz − 1)·p) for the upper bound on the mean cluster size equals (1 + p)/(1 − (zz − 1)·p). -/
theorem cluster_size_upper_bound_as_single_fraction (zz p : ℝ) (hzz : 0 < zz) (hp : 0 < p) (hne : 1 - (zz - 1) * p ≠ 0) :
    1 + zz * p / (1 - (zz - 1) * p) = (1 + p) / (1 - (zz - 1) * p) := by
  grind

/-- For positive zz, the derivative of the upper bound (1 + p)/(1 − (zz − 1)·p) with respect to the occupation probability p, taken at p = 0, equals zz, the number of links per site. -/
theorem cluster_size_upper_bound_slope_at_zero_occupation (zz : ℝ) (hzz : 0 < zz) (hne : 1 - (zz - 1) * 0 ≠ 0) :
    deriv (fun p ↦ (1 + p) / (1 - (zz - 1) * p)) 0 = zz := by
  have hder : HasDerivAt (fun p ↦ (1 + p) / (1 - (zz - 1) * p)) _ 0 :=
    ((hasDerivAt_id' _).const_add 1).fun_div (((hasDerivAt_id' _).const_mul (zz - 1)).const_sub 1) (by positivity)
  rw [hder.deriv]
  ring

end AnUpperBoundOnTheMean
